import Mathlib

/-!
# Elastic energy and a-domain fraction in an epitaxial ferroelectric film

A thick tetragonal ferroelectric film with lattice parameters a and c > a is bonded to a rigid substrate with a square surface net of parameter a_s. Its top face is free of traction. The long axis lies along the film normal z in c domains and along x in a domains; p is the volume fraction of a domains. Both domains have the same isotropic elasticity, with Young's modulus Ym and Poisson ratio nu. The misfit is m = (a_s − a)/a, and t = (c − a)/a is the tetragonal strain, both measured from a cube of edge a. The mean elastic strains are m − p·t along x and e2 = m along y. The plane-stress energy density at these mean strains is g, the lower bound on the film's mean elastic energy density at given p.
-/

open Real

namespace ElasticEnergyAndADomainFraction

/-- The plane-stress energy density g is the sum of a term quadratic in (1 + nu)·m − p·t and the term Ym·m²/2, which does not depend on the a-domain fraction. -/
theorem energy_density_eq_completed_square (m t Ym p nu g : ℝ) (hm : 0 < m) (ht : 0 < t) (hYm : 0 < Ym) (hp : 0 < p) (hnu : 0 < nu)
    (hne : 2 * (1 - nu ^ 2) ≠ 0)
    (eg : g = Ym / (2 * (1 - nu ^ 2)) * ((m - p * t) ^ 2 + m ^ 2 + 2 * nu * m * (m - p * t))) :
    g = Ym / (2 * (1 - nu ^ 2)) * ((1 + nu) * m - p * t) ^ 2 + Ym * m ^ 2 / 2 := by
  subst eg
  grind

/-- The derivative of the plane-stress energy density with respect to the a-domain fraction p is −Ym·t/(1 − nu²) times (1 + nu)·m − p·t. -/
theorem deriv_energy_density_wrt_domain_fraction (m t Ym p nu : ℝ) (hm : 0 < m) (ht : 0 < t) (hYm : 0 < Ym) (hp : 0 < p) (hnu : 0 < nu)
    (hne : 2 * (1 - nu ^ 2) ≠ 0) (hne1 : 1 - nu ^ 2 ≠ 0) :
    deriv (fun p ↦ Ym / (2 * (1 - nu ^ 2)) * ((m - p * t) ^ 2 + m ^ 2 + 2 * nu * m * (m - p * t))) p = (-Ym) * t / (1 - nu ^ 2) * ((1 + nu) * m - p * t) := by
  have hder : HasDerivAt (fun p ↦ Ym / (2 * (1 - nu ^ 2)) * ((m - p * t) ^ 2 + m ^ 2 + 2 * nu * m * (m - p * t))) _ p :=
    ((((((hasDerivAt_id' _).mul_const t).const_sub m).fun_pow 2).add_const (m ^ 2)).fun_add ((((hasDerivAt_id' _).mul_const t).const_sub m).const_mul (2 * nu * m))).const_mul (Ym / (2 * (1 - nu ^ 2)))
  rw [hder.deriv]
  field_simp
  ring

/-- With the elastic strain along x held at −nu·m, the derivative of the plane-stress energy density with respect to the strain e2 along y, taken at e2 = m, is Ym·m. This derivative is the mean stress along y. -/
theorem stress_along_y_eq_young_modulus_mul_misfit (m Ym nu : ℝ) (hm : 0 < m) (hYm : 0 < Ym) (hnu : 0 < nu) (hne : 2 * (1 - nu ^ 2) ≠ 0) :
    deriv (fun e2 ↦ Ym / (2 * (1 - nu ^ 2)) * (((-nu) * m) ^ 2 + e2 ^ 2 + 2 * nu * ((-nu) * m) * e2)) m = Ym * m := by
  have hder : HasDerivAt (fun e2 ↦ Ym / (2 * (1 - nu ^ 2)) * (((-nu) * m) ^ 2 + e2 ^ 2 + 2 * nu * ((-nu) * m) * e2)) _ m :=
    ((((hasDerivAt_id' _).fun_pow 2).const_add (((-nu) * m) ^ 2)).fun_add ((hasDerivAt_id' _).const_mul (2 * nu * ((-nu) * m)))).const_mul (Ym / (2 * (1 - nu ^ 2)))
  rw [hder.deriv]
  grind

/-- For a film of c domains alone (p = 0), the plane-stress energy density is Ym·m²/(1 − nu). -/
theorem energy_density_of_c_domains_alone (m t Ym nu : ℝ) (hm : 0 < m) (ht : 0 < t) (hYm : 0 < Ym) (hnu : 0 < nu)
    (hne : 2 * (1 - nu ^ 2) ≠ 0) (hne1 : 1 - nu ≠ 0) :
    Ym / (2 * (1 - nu ^ 2)) * ((m - 0 * t) ^ 2 + m ^ 2 + 2 * nu * m * (m - 0 * t)) = Ym * m ^ 2 / (1 - nu) := by
  grind

/-- At the a-domain fraction p = (1 + nu)·m/t, the plane-stress energy density is (1 − nu)/2 times its value for c domains alone. -/
theorem energy_ratio_of_mixed_state_to_c_domains_alone (m t Ym nu : ℝ) (hm : 0 < m) (ht : 0 < t) (hYm : 0 < Ym) (hnu : 0 < nu)
    (hne : Ym / (2 * (1 - nu ^ 2)) * ((m - 0 * t) ^ 2 + m ^ 2 + 2 * nu * m * (m - 0 * t)) ≠ 0)
    (hne1 : 2 * (1 - nu ^ 2) ≠ 0) :
    Ym / (2 * (1 - nu ^ 2)) * ((m - (1 + nu) * m / t * t) ^ 2 + m ^ 2 + 2 * nu * m * (m - (1 + nu) * m / t * t)) / (Ym / (2 * (1 - nu ^ 2)) * ((m - 0 * t) ^ 2 + m ^ 2 + 2 * nu * m * (m - 0 * t))) = (1 - nu) / 2 := by
  grind

end ElasticEnergyAndADomainFraction
